import Mathlib

/-!
# Particle-chain shorts between two bumps in a box model

Two bumps in an adhesive filled with conducting spheres face each other across a gap. The gap is divided into cubic cells one particle diameter wide, forming m rows of k cells that run from wall to wall. Each cell independently holds one sphere with probability s, the occupancy, and is empty with probability 1 − s. Physically 0 < s < 1; the theorems assume s > 0. Spheres in cells sharing a face touch, and spheres in end cells touch their wall. A full row is a straight bridge and shorts the bumps; a bent chain passes between rows. For m = k = 2, two configurations with two particles and four with three particles have one bridge each, and the full box has two. The theorems are algebraic identities between the expressions obtained by counting configurations.
-/

open Real

namespace ParticleChainShortsBetweenTwoBumps

/-- In the four-cell box (m = k = 2), the probabilities of the bridged configurations with two, three and four particles, 2s²(1 − s)², 4s³(1 − s) and s⁴, add up to the short probability 2s² − s⁴. -/
theorem four_cell_short_probability_sum (s : ℝ) (hs : 0 < s) :
    2 * s ^ 2 * (1 - s) ^ 2 + 4 * s ^ 3 * (1 - s) + s ^ 4 = 2 * s ^ 2 - s ^ 4 := by
  ring

/-- In the four-cell box, weighting the probability of each configuration by its number of bridges, so that the full box counts twice, gives a sum of 2s², the mean number of bridges. -/
theorem four_cell_mean_bridge_number_sum (s : ℝ) (hs : 0 < s) :
    2 * s ^ 2 * (1 - s) ^ 2 + 4 * s ^ 3 * (1 - s) + 2 * s ^ 4 = 2 * s ^ 2 := by
  ring

/-- For two rows of three cells, the probability 2s⁴(1 − s)² of a short by a bent chain alone, divided by the probability 1 − (1 − s³)² of at least one straight bridge, equals 2s(1 − s)²/(2 − s³), provided both denominators are nonzero. -/
theorem six_cell_bent_to_straight_short_ratio (s : ℝ) (hs : 0 < s) (hne : 1 - (1 - s ^ 3) ^ 2 ≠ 0) (hne1 : 2 - s ^ 3 ≠ 0) :
    2 * s ^ 4 * (1 - s) ^ 2 / (1 - (1 - s ^ 3) ^ 2) = 2 * s * (1 - s) ^ 2 / (2 - s ^ 3) := by
  field_simp
  ring

end ParticleChainShortsBetweenTwoBumps
